import Mathlib

/-!
# Recombination through one-electron centres in a semiconductor

Electrons and holes in a uniform, neutral, steadily illuminated semiconductor recombine only through sN identical centres per volume, each empty or holding one electron. Boltzmann statistics, constant capture coefficients scn (electrons) and scp (holes), equilibrium emission coefficients and fixed dopant charge are assumed. In units of kT, xc and xv are the band edges, xf is the Fermi level and xt its value at half filling; fe is the equilibrium filled fraction. sn and sp are the electron and hole densities, sn1 and sp1 their equilibrium values for xf = xt; focc is the steady filled fraction, den the sum of a centre's capture and emission rates, Usrh the recombination rate per volume. w and v are small excess electron and hole densities. x is xf minus its intrinsic value; qa = 1/(scp·sN), qb = 1/(scn·sN), qc = (qa·sn1 + qb·sp1)/√(sn1·sp1).
-/

open Real

namespace RecombinationThroughOneElectronCentresIn

/-- In equilibrium, the electron density times the ratio of empty to filled centres equals the electron density for a Fermi level at xt. Both densities are given relative to the effective density of states of the conduction band. -/
theorem electron_density_mul_empty_to_filled_ratio (xc xt xf fe : ℝ) (efe : fe = 1 / (1 + exp (xt - xf))) :
    exp (xf - xc) * (1 - fe) / fe = exp (xt - xc) := by
  subst efe
  simp only [Real.exp_add, Real.exp_sub, Real.exp_neg]
  field_simp
  ring

/-- In equilibrium, the hole density times the ratio of filled to empty centres equals the hole density for a Fermi level at xt. Both densities are given relative to the effective density of states of the valence band. -/
theorem hole_density_mul_filled_to_empty_ratio (xv xt xf fe : ℝ) (hne : 1 - fe ≠ 0) (efe : fe = 1 / (1 + exp (xt - xf))) :
    exp (xv - xf) * fe / (1 - fe) = exp (xv - xt) := by
  subst efe
  simp only [Real.exp_add, Real.exp_sub, Real.exp_neg]
  field_simp
  ring

/-- With the filled fraction focc, the rate of electron capture minus electron emission per volume equals the recombination rate Usrh. -/
theorem net_electron_capture_eq_recombination_rate (sn sp sn1 sp1 scn scp sN Usrh den focc : ℝ) (hsn : 0 < sn) (hsp : 0 < sp)
    (hsn1 : 0 < sn1) (hsp1 : 0 < sp1) (hscn : 0 < scn) (hscp : 0 < scp) (hsN : 0 < sN)
    (eUsrh : Usrh = (sn * sp - sn1 * sp1) / ((sn + sn1) / (scp * sN) + (sp + sp1) / (scn * sN)))
    (eden : den = scn * (sn + sn1) + scp * (sp + sp1))
    (efocc : focc = (scn * sn + scp * sp1) / den) :
    sN * scn * (sn * (1 - focc) - sn1 * focc) = Usrh := by
  subst efocc eden eUsrh
  field_simp
  ring

/-- With the same filled fraction focc, the rate of hole capture minus hole emission per volume also equals Usrh. -/
theorem net_hole_capture_eq_recombination_rate (sn sp sn1 sp1 scn scp sN Usrh den focc : ℝ) (hsn : 0 < sn) (hsp : 0 < sp)
    (hsn1 : 0 < sn1) (hsp1 : 0 < sp1) (hscn : 0 < scn) (hscp : 0 < scp) (hsN : 0 < sN)
    (eUsrh : Usrh = (sn * sp - sn1 * sp1) / ((sn + sn1) / (scp * sN) + (sp + sp1) / (scn * sN)))
    (eden : den = scn * (sn + sn1) + scp * (sp + sp1))
    (efocc : focc = (scn * sn + scp * sp1) / den) :
    sN * scp * (sp * focc - sp1 * (1 - focc)) = Usrh := by
  subst efocc eden eUsrh
  field_simp
  ring

/-- The derivative of the steady filled fraction with respect to the electron density, at fixed hole density, is the electron capture coefficient times the empty fraction, divided by den. -/
theorem deriv_filled_fraction_electron_density (sn sp sn1 sp1 scn scp den focc : ℝ) (hsn : 0 < sn) (hsp : 0 < sp) (hsn1 : 0 < sn1)
    (hsp1 : 0 < sp1) (hscn : 0 < scn) (hscp : 0 < scp)
    (eden : den = scn * (sn + sn1) + scp * (sp + sp1))
    (efocc : focc = (scn * sn + scp * sp1) / den) :
    deriv (fun sn ↦ (scn * sn + scp * sp1) / (scn * (sn + sn1) + scp * (sp + sp1))) sn = scn * (1 - focc) / den := by
  subst efocc eden
  have hder : HasDerivAt (fun sn ↦ (scn * sn + scp * sp1) / (scn * (sn + sn1) + scp * (sp + sp1))) _ sn :=
    (((hasDerivAt_id' _).const_mul scn).add_const (scp * sp1)).fun_div ((((hasDerivAt_id' _).add_const sn1).const_mul scn).add_const (scp * (sp + sp1))) (by positivity)
  rw [hder.deriv]
  field_simp

/-- The derivative of the steady filled fraction with respect to the hole density, at fixed electron density, is minus the hole capture coefficient times the filled fraction, divided by den. -/
theorem deriv_filled_fraction_hole_density (sn sp sn1 sp1 scn scp den focc : ℝ) (hsn : 0 < sn) (hsp : 0 < sp) (hsn1 : 0 < sn1)
    (hsp1 : 0 < sp1) (hscn : 0 < scn) (hscp : 0 < scp)
    (eden : den = scn * (sn + sn1) + scp * (sp + sp1))
    (efocc : focc = (scn * sn + scp * sp1) / den) :
    deriv (fun sp ↦ (scn * sn + scp * sp1) / (scn * (sn + sn1) + scp * (sp + sp1))) sp = (-scp) * focc / den := by
  subst efocc eden
  have hder : HasDerivAt (fun sp ↦ (scn * sn + scp * sp1) / (scn * (sn + sn1) + scp * (sp + sp1))) _ sp :=
    (hasDerivAt_const _ (scn * sn + scp * sp1)).fun_div ((((hasDerivAt_id' _).add_const sp1).const_mul scp).const_add (scn * (sn + sn1))) (by positivity)
  rw [hder.deriv]
  field_simp
  ring

/-- If the excess hole density v has the stated ratio to the excess electron density w, then v − w equals the first-order change in the density of filled centres. -/
theorem excess_densities_satisfy_linearised_neutrality (sn sp sn1 sp1 scn scp sN w den focc v : ℝ) (hsn : 0 < sn) (hsp : 0 < sp)
    (hsn1 : 0 < sn1) (hsp1 : 0 < sp1) (hscn : 0 < scn) (hscp : 0 < scp) (hsN : 0 < sN)
    (hw : 0 < w) (eden : den = scn * (sn + sn1) + scp * (sp + sp1))
    (efocc : focc = (scn * sn + scp * sp1) / den)
    (ev : v = w * (1 + sN * scn * (1 - focc) / den) / (1 + sN * scp * focc / den)) :
    v - w = sN * (deriv (fun sn ↦ (scn * sn + scp * sp1) / (scn * (sn + sn1) + scp * (sp + sp1))) sn * w + deriv (fun sp ↦ (scn * sn + scp * sp1) / (scn * (sn + sn1) + scp * (sp + sp1))) sp * v) := by
  subst ev efocc eden
  have hder1 : HasDerivAt (fun sn ↦ (scn * sn + scp * sp1) / (scn * (sn + sn1) + scp * (sp + sp1))) _ sn :=
    (((hasDerivAt_id' _).const_mul scn).add_const (scp * sp1)).fun_div ((((hasDerivAt_id' _).add_const sn1).const_mul scn).add_const (scp * (sp + sp1))) (by positivity)
  have hder2 : HasDerivAt (fun sp ↦ (scn * sn + scp * sp1) / (scn * (sn + sn1) + scp * (sp + sp1))) _ sp :=
    (hasDerivAt_const _ (scn * sn + scp * sp1)).fun_div ((((hasDerivAt_id' _).add_const sp1).const_mul scp).const_add (scn * (sn + sn1))) (by positivity)
  rw [hder1.deriv, hder2.deriv]
  field_simp
  ring

/-- The mean time for an electron to be captured by empty centres, divided by the probability that a hole is captured before the electron is re-emitted, equals that time plus a term free of the electron capture coefficient. -/
theorem capture_time_div_recombination_probability (sp sn1 scn scp sN : ℝ) (hsp : 0 < sp) (hsn1 : 0 < sn1) (hscn : 0 < scn) (hscp : 0 < scp)
    (hsN : 0 < sN) :
    1 / (scn * sN) / (scp * sp / (scp * sp + scn * sn1)) = 1 / (scn * sN) + sn1 / (scp * sN * sp) := by
  field_simp

/-- When the centres are so few that the excess electron and hole densities are equal, the left side is the low-injection lifetime at the Fermi level x. It equals the sum of a constant, a term in tanh x and a term in 1/cosh x. -/
theorem low_injection_lifetime_tanh_cosh_form (x qa qb qc : ℝ) (hqa : 0 < qa) (hqb : 0 < qb) (hqc : 0 < qc) :
    (qa * exp x + qb * exp (-x) + qc) / (2 * cosh x) = (qa + qb) / 2 + (qa - qb) / 2 * tanh x + qc / (2 * cosh x) := by
  simp only [Real.sinh_eq, Real.cosh_eq, Real.tanh_eq_sinh_div_cosh]
  field_simp
  ring

end RecombinationThroughOneElectronCentresIn
